import Mathlib

/-!
# Doping Step in an n⁺/n⁻ Junction: Derivatives with Respect to Doping

A heavily doped n-type buffer meets a more lightly doped n-type drift layer at an abrupt interface. The premises are thermal equilibrium, fully ionized donors, Boltzmann statistics for the electrons, negligible holes, equal permittivity ε on both sides, no sheet charge at the interface, and layers thick enough for the field to vanish in their interiors.

The symbol s is the donor density of the buffer divided by that of the drift layer. Nd is the donor density of the drift layer, and w is the electron density at a point in that layer. Potential drops are measured in units of kT/q, with k the Boltzmann constant, T the temperature and q the elementary charge. The squared electric field at that point is (2kT/ε)·[w − Nd·(1 + ln(w/Nd))].
-/

open Real

namespace DopingStepInAnNN

/-- The potential drop in the buffer, 1 − ln s/(s − 1) in units of kT/q, has the derivative (ln s − 1 + 1/s)/(s − 1)² with respect to the doping ratio s. -/
theorem deriv_buffer_drop_wrt_doping_ratio (s : ℝ) (hs : 0 < s) (hne : s - 1 ≠ 0) (hne1 : (s - 1) ^ 2 ≠ 0) :
    deriv (fun s ↦ 1 - log s / (s - 1)) s = (log s - 1 + 1 / s) / (s - 1) ^ 2 := by
  have hder : HasDerivAt (fun s ↦ 1 - log s / (s - 1)) _ s :=
    (((hasDerivAt_id' _).log (by positivity)).fun_div ((hasDerivAt_id' _).sub_const 1) hne).const_sub 1
  rw [hder.deriv]
  field_simp
  ring

/-- The logarithm of the electron density at the interface divided by the drift-layer doping is s·ln s/(s − 1) − 1. Its derivative with respect to the doping ratio s is (s − 1 − ln s)/(s − 1)². -/
theorem deriv_log_interface_density_wrt_doping_ratio (s : ℝ) (hs : 0 < s) (hne : s - 1 ≠ 0) (hne1 : (s - 1) ^ 2 ≠ 0) :
    deriv (fun s ↦ s * log s / (s - 1) - 1) s = (s - 1 - log s) / (s - 1) ^ 2 := by
  have hder : HasDerivAt (fun s ↦ s * log s / (s - 1) - 1) _ s :=
    (((hasDerivAt_id' _).fun_mul ((hasDerivAt_id' _).log (by positivity))).fun_div ((hasDerivAt_id' _).sub_const 1) hne).sub_const 1
  rw [hder.deriv]
  field_simp
  ring

/-- The term Nd·(1 + ln(w/Nd)), which is subtracted from w in the squared field of the drift layer, has the derivative ln(w/Nd) with respect to the drift doping Nd at fixed electron density w. -/
theorem deriv_subtracted_field_term_wrt_drift_doping (w Nd : ℝ) (hw : 0 < w) (hNd : 0 < Nd) :
    deriv (fun Nd ↦ Nd * (1 + log (w / Nd))) Nd = log (w / Nd) := by
  have hder : HasDerivAt (fun Nd ↦ Nd * (1 + log (w / Nd))) _ Nd :=
    (hasDerivAt_id' _).fun_mul ((((hasDerivAt_const _ w).fun_div (hasDerivAt_id' _) (by positivity)).log (by positivity)).const_add 1)
  rw [hder.deriv]
  field_simp
  ring

end DopingStepInAnNN
